import Mathlib

/-!
# Gated width and area of a tapered fin

A silicon-on-insulator fin has a symmetric trapezoidal cross-section with sharp corners and widens downward. Its top width is w and its height is z, both positive. Each sidewall leans by the angle a from the vertical, in radians, with 0 ≤ a < π/2. The gate covers the top and both sidewalls but not the base. Each sidewall has length z / cos a, so the gated width is w + 2 * z / cos a. The cross-sectional area is w * z + z ^ 2 * tan a, where w * z is the area of a vertical fin of the same top width and height, and z ^ 2 * tan a is the area added by the taper.
-/

open Real

namespace GatedWidthAndAreaOfA

/-- At fixed top width and height, the derivative of the gated width with respect to the sidewall angle is zero for vertical sidewalls. -/
theorem deriv_gated_width_at_zero_taper (w z : ℝ) (hw : 0 < w) (hz : 0 < z) (hne : cos 0 ≠ 0) :
    deriv (fun a ↦ w + 2 * z / cos a) 0 = 0 := by
  have hder : HasDerivAt (fun a ↦ w + 2 * z / cos a) _ 0 :=
    ((hasDerivAt_const _ (2 * z)).fun_div (hasDerivAt_id' _).cos (by positivity)).const_add w
  rw [hder.deriv]
  norm_num

/-- At fixed top width and height, the derivative of the gated width with respect to the sidewall angle is 2 z sin a / cos² a at a positive angle a. -/
theorem deriv_gated_width_at_positive_taper (w z a : ℝ) (hw : 0 < w) (hz : 0 < z) (ha : 0 < a) (hne : cos a ≠ 0)
    (hne1 : (cos a) ^ 2 ≠ 0) :
    deriv (fun a ↦ w + 2 * z / cos a) a = 2 * z * sin a / (cos a) ^ 2 := by
  have hder : HasDerivAt (fun a ↦ w + 2 * z / cos a) _ a :=
    ((hasDerivAt_const _ (2 * z)).fun_div (hasDerivAt_id' _).cos hne).const_add w
  rw [hder.deriv]
  ring

/-- The ratio of cross-sectional area to gated width equals the length w cos a / 2 times a quotient of two factors. The numerator is one plus the ratio of the area added by taper to the rectangular area, and the denominator is one plus the ratio of the top width to the combined length of the sidewalls. -/
theorem area_div_gated_width_eq_factored_form (w z a : ℝ) (hw : 0 < w) (hz : 0 < z) (ha : 0 < a) (hne : w + 2 * z / cos a ≠ 0)
    (hne1 : cos a ≠ 0) (hne2 : 1 + w * cos a / (2 * z) ≠ 0) :
    (w * z + z ^ 2 * tan a) / (w + 2 * z / cos a) = w * cos a / 2 * (1 + z * tan a / w) / (1 + w * cos a / (2 * z)) := by
  field_simp
  ring

end GatedWidthAndAreaOfA
